import Mathlib

/-!
# Stop-layer loss when film and stop layer have different etch-rate variations

A film is etched down to a stop layer at time-constant rates. At a wafer site, xs, fs and g are film thickness, film rate and stop-layer rate, each divided by its nominal value; xs ranges over 1±d, fs independently over 1±us. The nominal film thickness is hs, the nominal selectivity Ss, and Ts is total etch time divided by nominal clearing time. Assuming g = 1+ns(fs−1), the local stop-layer loss is (hs/Ss)·g·(Ts−xs/fs). At the thin, fast site it is L = L₀(1+ns·us)/(1+us), where L₀ = hs·B/Ss assumes shared variation (ns = 1) and B = Ts(1+us)−(1−d).

In an ion-driven model at fixed flux, each rate is proportional to √(ion energy) − √(threshold). The square roots of local ion energy, nominal ion energy, film threshold and stop-layer threshold are q, q0, q1, q2. With high-energy selectivity Sis, ns = Ss/Sis.
-/

open Real

namespace StopLayerLossWhenFilmAnd

/-- The local stop-layer loss in units of hs/Ss, g·(Ts − xs/fs) with g = 1 + ns(fs − 1), has derivative ns(Ts − xs/fs) + g·xs/fs² with respect to the film's rate factor fs. -/
theorem deriv_scaled_loss_wrt_film_rate_factor (ns xs fs Ts : ℝ) (hns : 0 < ns) (hxs : 0 < xs) (hfs : 0 < fs) (hTs : 0 < Ts) :
    deriv (fun fs ↦ (1 + ns * (fs - 1)) * (Ts - xs / fs)) fs = ns * (Ts - xs / fs) + (1 + ns * (fs - 1)) * xs / fs ^ 2 := by
  have hder : HasDerivAt (fun fs ↦ (1 + ns * (fs - 1)) * (Ts - xs / fs)) _ fs :=
    ((((hasDerivAt_id' _).sub_const 1).const_mul ns).const_add 1).fun_mul (((hasDerivAt_const _ xs).fun_div (hasDerivAt_id' _) (by positivity)).const_sub Ts)
  rw [hder.deriv]
  ring

/-- The loss ratio L/L₀ = (1 + ns·us)/(1 + us), minus 1, equals (ns − 1)·us/(1 + us). -/
theorem relative_correction_to_shared_variation_loss (ns us : ℝ) (hns : 0 < ns) (hus : 0 < us) :
    (1 + ns * us) / (1 + us) - 1 = (ns - 1) * us / (1 + us) := by
  field_simp
  ring

/-- In the ion-driven model, the stop layer's rate factor g = (q − q2)/(q0 − q2) and the film's rate factor fs = (q − q1)/(q0 − q1) satisfy g = 1 + ns(fs − 1) exactly, with ns = (q0 − q1)/(q0 − q2). -/
theorem stop_layer_rate_affine_in_film_rate_in_threshold_model (q q0 q1 q2 : ℝ) (hq : 0 < q) (hq0 : 0 < q0) (hq1 : 0 < q1) (hq2 : 0 < q2)
    (hne : q0 - q2 ≠ 0) (hne1 : q0 - q1 ≠ 0) :
    (q - q2) / (q0 - q2) = 1 + (q0 - q1) / (q0 - q2) * ((q - q1) / (q0 - q1) - 1) := by
  field_simp
  ring

/-- With ns = Ss/Sis, the loss at the thin, fast site divided by B, (hs/Ss)(1 + ns·us)/(1 + us), equals (hs/(1 + us))·(1/Ss + us/Sis): a term proportional to 1/Ss plus a term independent of Ss. -/
theorem loss_splits_into_inverse_selectivity_and_constant_terms (hs Ss Sis us : ℝ) (hhs : 0 < hs) (hSs : 0 < Ss) (hSis : 0 < Sis) (hus : 0 < us) :
    hs / Ss * (1 + Ss / Sis * us) / (1 + us) = hs / (1 + us) * (1 / Ss + us / Sis) := by
  field_simp

end StopLayerLossWhenFilmAnd
